import Mathlib

/-!
# Diffusion flux of a dilute solute in a graded host crystal

A dilute solute diffuses along x in a host crystal of varying composition at uniform temperature. The theorems treat one choice of profiles, at a position x > 0. The concentration is Cx = 1 + p·x², in units of its value at x = 0. The concentration that the solute would have at x in equilibrium with a common reservoir is mx = exp(b·x), also in units of its value at x = 0. The local diffusivity is Dx = D0·(1 + q·x), with D0 its value at x = 0. The coefficients p, b and q are positive. kT is the Boltzmann constant times the temperature. The chemical potential is kT·ln(Cx/mx) up to an additive constant, and the mobility is taken as Dx/kT. Fluxes count as positive towards +x.
-/

open Real

namespace DiffusionFluxOfADiluteSolute

/-- For the chosen profiles, the flux written as minus mobility times concentration times the gradient of the chemical potential equals −D·[dC/dx − (C/m)·dm/dx]. -/
theorem chemical_potential_flux_eq_gradient_and_segregation_terms (x p b q D0 kT Cx Dx mx : ℝ) (hx : 0 < x) (hp : 0 < p) (hb : 0 < b) (hq : 0 < q)
    (hD0 : 0 < D0) (hkT : 0 < kT) (eCx : Cx = 1 + p * x ^ 2) (eDx : Dx = D0 * (1 + q * x))
    (emx : mx = exp (b * x)) :
    (-(Dx * Cx / kT)) * deriv (fun x ↦ kT * log ((1 + p * x ^ 2) / exp (b * x))) x = (-Dx) * (deriv (fun x ↦ 1 + p * x ^ 2) x - Cx / mx * deriv (fun x ↦ exp (b * x)) x) := by
  subst emx eDx eCx
  have hder1 : HasDerivAt (fun x ↦ kT * log ((1 + p * x ^ 2) / exp (b * x))) _ x :=
    ((((((hasDerivAt_id' _).fun_pow 2).const_mul p).const_add 1).fun_div ((hasDerivAt_id' _).const_mul b).exp (by positivity)).log (by positivity)).const_mul kT
  have hder2 : HasDerivAt (fun x ↦ 1 + p * x ^ 2) _ x :=
    (((hasDerivAt_id' _).fun_pow 2).const_mul p).const_add 1
  have hder3 : HasDerivAt (fun x ↦ exp (b * x)) _ x :=
    ((hasDerivAt_id' _).const_mul b).exp
  rw [hder1.deriv, hder2.deriv, hder3.deriv]
  field_simp

/-- For the chosen profiles, the flux written with the gradient of the reduced concentration C/m, as −D·m·d(C/m)/dx, equals −D·[dC/dx − (C/m)·dm/dx]. -/
theorem reduced_concentration_flux_eq_gradient_and_segregation_terms (x p b q D0 Cx Dx mx : ℝ) (hx : 0 < x) (hp : 0 < p) (hb : 0 < b) (hq : 0 < q)
    (hD0 : 0 < D0) (eCx : Cx = 1 + p * x ^ 2) (eDx : Dx = D0 * (1 + q * x))
    (emx : mx = exp (b * x)) :
    (-Dx) * mx * deriv (fun x ↦ (1 + p * x ^ 2) / exp (b * x)) x = (-Dx) * (deriv (fun x ↦ 1 + p * x ^ 2) x - Cx / mx * deriv (fun x ↦ exp (b * x)) x) := by
  subst emx eDx eCx
  have hder1 : HasDerivAt (fun x ↦ (1 + p * x ^ 2) / exp (b * x)) _ x :=
    ((((hasDerivAt_id' _).fun_pow 2).const_mul p).const_add 1).fun_div ((hasDerivAt_id' _).const_mul b).exp (by positivity)
  have hder2 : HasDerivAt (fun x ↦ 1 + p * x ^ 2) _ x :=
    (((hasDerivAt_id' _).fun_pow 2).const_mul p).const_add 1
  have hder3 : HasDerivAt (fun x ↦ exp (b * x)) _ x :=
    ((hasDerivAt_id' _).const_mul b).exp
  rw [hder1.deriv, hder2.deriv, hder3.deriv]
  field_simp

end DiffusionFluxOfADiluteSolute
